import Mathlib

/-!
# Etch depth and etch time of holes of different diameter

Cylindrical holes without a mask are etched from zero depth by neutrals in free molecular flow. The premise is the rate law dz/dt = R₀/(1 + Bz/d), where z is the depth, t the time, R₀ the rate at zero depth, common to all holes, and d the hole diameter, the same at every depth. The coefficient is B = 3S/4, with S the probability that a neutral striking the bottom reacts.

T is the length R₀t, Zs the depth reached at T, and xs = B·Zs/d the scaled depth. The scaled depth as a free variable is v, and pv is the depth sensitivity ∂ln z/∂ln d at equal etch time. A prescribed depth, held fixed while d varies, is s.
-/

open Real

namespace EtchDepthAndEtchTimeOf

/-- The depth d/B·(√(1 + 2BT/d) − 1) has the derivative 1/(1 + xs) with respect to T, as the rate law requires. -/
theorem etch_depth_satisfies_rate_law (d B T Zs xs : ℝ) (hd : 0 < d) (hB : 0 < B) (hT : 0 < T) (hne : 1 + xs ≠ 0)
    (eZs : Zs = d / B * (√(1 + 2 * B * T / d) - 1)) (exs : xs = B * Zs / d) :
    deriv (fun T ↦ d / B * (√(1 + 2 * B * T / d) - 1)) T = 1 / (1 + xs) := by
  subst exs eZs
  have hder : HasDerivAt (fun T ↦ d / B * (√(1 + 2 * B * T / d) - 1)) _ T :=
    ((((((hasDerivAt_id' _).const_mul (2 * B)).div_const d).const_add 1).sqrt (by positivity)).sub_const 1).const_mul (d / B)
  rw [hder.deriv]
  grind

/-- The depth sensitivity p = v/(2(1 + v)) satisfies the differential equation v·dp/dv = (1 − p)·v/(1 + v) − p for positive scaled depth v. -/
theorem depth_sensitivity_satisfies_growth_equation (v pv : ℝ) (hv : 0 < v) (epv : pv = v / (2 * (1 + v))) :
    v * deriv (fun v ↦ v / (2 * (1 + v))) v = (1 - pv) * v / (1 + v) - pv := by
  subst epv
  have hder : HasDerivAt (fun v ↦ v / (2 * (1 + v))) _ v :=
    (hasDerivAt_id' _).fun_div (((hasDerivAt_id' _).const_add 1).const_mul 2) (by positivity)
  rw [hder.deriv]
  field_simp
  ring

/-- At fixed depth s, the logarithmic derivative of s + Bs²/(2d), which is R₀ times the etch time, with respect to ln d is −x/(2 + x), where x = Bs/d. -/
theorem etch_time_sensitivity_at_fixed_depth (d B s : ℝ) (hd : 0 < d) (hB : 0 < B) (hs : 0 < s) :
    d * deriv (fun d ↦ s + B * s ^ 2 / (2 * d)) d / (s + B * s ^ 2 / (2 * d)) = (-(B * s / d)) / (2 + B * s / d) := by
  have hder : HasDerivAt (fun d ↦ s + B * s ^ 2 / (2 * d)) _ d :=
    ((hasDerivAt_const _ (B * s ^ 2)).fun_div ((hasDerivAt_id' _).const_mul 2) (by positivity)).const_add s
  rw [hder.deriv]
  field_simp
  ring

end EtchDepthAndEtchTimeOf
